import Mathlib

/-!
# Minimum-time control of a mass with bounded force: costate and first arc

A mass m obeys m·ẍ = u with |u| ≤ Fb, without spring or damping. It is to be brought from position x0 and velocity v0 at time t = 0 to rest at x = 0 in the least time Tq. A = Fb/m is the largest acceleration. With v = ẋ, the Hamiltonian is H = p_x·v + p_v·u/m, and the costates are p_x = a and p_v(t) = b + a·(Tq − t), with constants a and b. The optimal control is bang-bang with at most one switch. For x0 + v0·|v0|/(2A) > 0, the first arc has u = −Fb and position xfirst = x0 + v0·t − A·t²/2. It meets the switching curve x = −v·|v|/(2A) at speed w = √(A·x0 + v0²/2). In a rest-to-rest transfer over the distance d, x0 = d and v0 = 0.
-/

open Real

namespace MinimumTimeControlOfAMass

/-- The velocity costate p_v(t) = b + a·(Tq − t) has time derivative −a, that is, dp_v/dt = −p_x. -/
theorem velocity_costate_derivative_eq_neg_position_costate (t Tq a b : ℝ) (ht : 0 < t) (hTq : 0 < Tq) :
    deriv (fun t ↦ b + a * (Tq - t)) t = -a := by
  have hder : HasDerivAt (fun t ↦ b + a * (Tq - t)) _ t :=
    (((hasDerivAt_id' _).const_sub Tq).const_mul a).const_add b
  rw [hder.deriv]
  ring

/-- With A = Fb/m, x0 = d and v0 = 0, the expression √(A·x0 + v0²/2) for the speed at the switch reduces to √(Fb·d/m). -/
theorem switching_speed_formula_for_start_from_rest (m Fb d : ℝ) (hm : 0 < m) (hFb : 0 < Fb) (hd : 0 < d) :
    √(Fb / m * d + 0 ^ 2 / 2) = √(Fb * d / m) := by
  ring

end MinimumTimeControlOfAMass
